import Mathlib

/-!
# Energy of a correlated exponential trial function for two electrons

Two nonrelativistic electrons move around a fixed nucleus of charge Z (atomic units). The trial function is exp(−a(r₁+r₂)−gr₁₂), with electron–nucleus distances r₁, r₂ and electron separation r₁₂; x = g/a. C is the sum of the cosines of the angles at the electrons in the three-particle triangle. Taken as given are its mean c = 2(5+x)/(8+5x+x²), written cg or cx, and the mean energy Em = a²−2Za+g²+g+c[(a−Z)g+a/2]. At fixed x, tx = 1+x²+xc is the coefficient of a² in this energy, and wx = Z(2+xc)−x−c/2 is the coefficient of −a. Under the cusp conditions a = Z, g = −1/2, the local energy is −Z²−1/4+ZC/2, with 0 ≤ C ≤ 2, and its mean is Ec. The one-electron threshold is −Z²/2. Finally, k = Z−1/2 and Pk = 64k⁴+28k³−12k²−11k−2.
-/

open Real

namespace EnergyOfACorrelatedExponentialTrial

/-- At C = 2, where the nucleus lies between the electrons, the local energy under the cusp conditions, −Z² − 1/4 + Z, equals −(Z − 1/2)². -/
theorem cusp_local_energy_with_nucleus_between_electrons (Z : ℝ) (hZ : 0 < Z) :
    (-Z ^ 2) - 1 / 4 + Z = -(Z - 1 / 2) ^ 2 := by
  ring

/-- For positive a, g and Z, the mean energy Em equals tx·a² − wx·a, with tx and wx evaluated at x = g/a. -/
theorem mean_energy_as_quadratic_in_scale (a g Z cg Em : ℝ) (ha : 0 < a) (hg : 0 < g) (hZ : 0 < Z)
    (ecg : cg = 2 * (5 + g / a) / (8 + 5 * (g / a) + (g / a) ^ 2))
    (eEm : Em = a ^ 2 - 2 * Z * a + g ^ 2 + g + cg * ((a - Z) * g + a / 2)) :
    (1 + (g / a) ^ 2 + g / a * (2 * (5 + g / a) / (8 + 5 * (g / a) + (g / a) ^ 2))) * a ^ 2 - (Z * (2 + g / a * (2 * (5 + g / a) / (8 + 5 * (g / a) + (g / a) ^ 2))) - g / a - 2 * (5 + g / a) / (8 + 5 * (g / a) + (g / a) ^ 2) / 2) * a = Em := by
  subst eEm ecg
  field_simp
  ring

/-- At fixed x with tx ≠ 0, the energy tx·a² − wx·a takes the value −wx²/(4tx) at a = wx/(2tx). -/
theorem mean_energy_at_scale_w_over_two_t (x Z cx tx wx : ℝ) (hZ : 0 < Z) (hne : 8 + 5 * x + x ^ 2 ≠ 0) (hne1 : 2 * tx ≠ 0)
    (hne2 : 4 * tx ≠ 0) (ecx : cx = 2 * (5 + x) / (8 + 5 * x + x ^ 2))
    (etx : tx = 1 + x ^ 2 + x * cx) (ewx : wx = Z * (2 + x * cx) - x - cx / 2) :
    (1 + x ^ 2 + x * (2 * (5 + x) / (8 + 5 * x + x ^ 2))) * (wx / (2 * tx)) ^ 2 - (Z * (2 + x * (2 * (5 + x) / (8 + 5 * x + x ^ 2))) - x - 2 * (5 + x) / (8 + 5 * x + x ^ 2) / 2) * (wx / (2 * tx)) = (-wx ^ 2) / (4 * tx) := by
  subst ewx etx ecx
  field_simp
  ring

/-- At the edge of normalizability, g = −a, the formula for the mean energy gives zero, stated here as Em + 1 = 1. -/
theorem mean_energy_formula_vanishes_at_normalizability_edge (a Z : ℝ) (ha : 0 < a) (hZ : 0 < Z) (hne : 8 + 5 * ((-a) / a) + ((-a) / a) ^ 2 ≠ 0) :
    a ^ 2 - 2 * Z * a + (-a) ^ 2 + (-a) + 2 * (5 + (-a) / a) / (8 + 5 * ((-a) / a) + ((-a) / a) ^ 2) * ((a - Z) * (-a) + a / 2) + 1 = 1 := by
  field_simp
  ring

/-- For g = 0, the mean energy reduces to a² − 2Za + 5a/8. -/
theorem mean_energy_without_correlation (a Z : ℝ) (ha : 0 < a) (hZ : 0 < Z) (hne : 8 + 5 * (0 / a) + (0 / a) ^ 2 ≠ 0) :
    a ^ 2 - 2 * Z * a + 0 ^ 2 + 0 + 2 * (5 + 0 / a) / (8 + 5 * (0 / a) + (0 / a) ^ 2) * ((a - Z) * 0 + a / 2) = a ^ 2 - 2 * Z * a + 5 * a / 8 := by
  ring

/-- The expression 47/64 + 5(a − Z)/4, the coefficient of g in the small-g expansion of the mean energy, equals 11/32 at the uncorrelated optimum a = Z − 5/16. -/
theorem correlation_slope_at_uncorrelated_optimum (Z : ℝ) (hZ : 0 < Z) :
    47 / 64 + 5 * (Z - 5 / 16 - Z) / 4 = 11 / 32 := by
  ring

/-- At a = Z and g = −1/2, the formula for the mean energy equals Ec = −Z² − 1/4 + 2Z²(10Z − 1)/(32Z² − 10Z + 1). -/
theorem mean_energy_under_cusp_conditions (Z Ec : ℝ) (hZ : 0 < Z) (hne : 32 * Z ^ 2 - 10 * Z + 1 ≠ 0)
    (hne1 : 8 + 5 * ((-1) / 2 / Z) + ((-1) / 2 / Z) ^ 2 ≠ 0)
    (eEc : Ec = (-Z ^ 2) - 1 / 4 + 2 * Z ^ 2 * (10 * Z - 1) / (32 * Z ^ 2 - 10 * Z + 1)) :
    Z ^ 2 - 2 * Z * Z + ((-1) / 2) ^ 2 + (-1) / 2 + 2 * (5 + (-1) / 2 / Z) / (8 + 5 * ((-1) / 2 / Z) + ((-1) / 2 / Z) ^ 2) * ((Z - Z) * ((-1) / 2) + Z / 2) = Ec := by
  subst eEc
  field_simp
  ring

/-- For Z = 1/2 + k with k > 0, the difference Ec + Z²/2 between the cusp energy and the one-electron threshold, multiplied by −4(32Z² − 10Z + 1), equals the quartic Pk. -/
theorem scaled_cusp_energy_gap_to_threshold_eq_quartic (k Pk : ℝ) (hk : 0 < k) (hne : 32 * (1 / 2 + k) ^ 2 - 10 * (1 / 2 + k) + 1 ≠ 0)
    (ePk : Pk = 64 * k ^ 4 + 28 * k ^ 3 - 12 * k ^ 2 - 11 * k - 2) :
    (-4) * (32 * (1 / 2 + k) ^ 2 - 10 * (1 / 2 + k) + 1) * ((-(1 / 2 + k) ^ 2) - 1 / 4 + 2 * (1 / 2 + k) ^ 2 * (10 * (1 / 2 + k) - 1) / (32 * (1 / 2 + k) ^ 2 - 10 * (1 / 2 + k) + 1) + (1 / 2 + k) ^ 2 / 2) = Pk := by
  subst ePk
  grind

end EnergyOfACorrelatedExponentialTrial
